import Mathlib

/-!
# Gain coefficient and phase mismatch in four-wave mixing

In a lossless waveguide with an instantaneous Kerr response, an undepleted pump amplifies a weak signal and generates an idler, all in one mode and one polarisation. The product of the nonlinear coefficient (the same for all waves) and the pump power is a > 0. The phase mismatch x is the propagation constant of the signal plus that of the idler minus twice that of the pump, taken here as positive. The signal lies above the pump in angular frequency by w > 0, and the idler lies below it by the same amount. The propagation constant is a quartic polynomial in the angular frequency offset from the pump: c0 is its value at the pump, and c1, c2, c3 and c4 are its first to fourth derivatives there with respect to angular frequency.
-/

open Real

namespace GainCoefficientAndPhaseMismatchIn

/-- For a positive phase mismatch x, the squared gain coefficient, written as a² − (a + x/2)², equals −x(x + 4a)/4. -/
theorem gain_coefficient_sq_eq_mismatch_product (a x : ℝ) (ha : 0 < a) (hx : 0 < x) :
    a ^ 2 - (a + x / 2) ^ 2 = (-x) * (x + 4 * a) / 4 := by
  ring

/-- For a quartic propagation constant, the phase mismatch of signal and idler at offsets ±w from the pump equals c2·w² + c4·w⁴/12. -/
theorem phase_mismatch_eq_even_dispersion_terms (w c0 c1 c2 c3 c4 : ℝ) (hw : 0 < w) :
    c0 + c1 * w + c2 * w ^ 2 / 2 + c3 * w ^ 3 / 6 + c4 * w ^ 4 / 24 + (c0 + c1 * (-w) + c2 * (-w) ^ 2 / 2 + c3 * (-w) ^ 3 / 6 + c4 * (-w) ^ 4 / 24) - 2 * (c0 + c1 * 0 + c2 * 0 ^ 2 / 2 + c3 * 0 ^ 3 / 6 + c4 * 0 ^ 4 / 24) = c2 * w ^ 2 + c4 * w ^ 4 / 12 := by
  ring

end GainCoefficientAndPhaseMismatchIn
